import Mathlib

/-!
# Slope balance and mean square bond strain in a second-moment model of an fcc metal

The energy per atom of an fcc crystal is modelled as the sum of a pair repulsion between nearest neighbours and a square-root (second-moment) bond energy. Under uniform expansion, every nearest-neighbour distance is r₀(1 + x), where r₀ is the equilibrium distance. The repulsion energy is then 12A·exp(−px) with A = Uq/(12p), and the bond energy is −U·exp(−qx). Here U > 0 is the magnitude of the bond energy at x = 0, and p and q are positive dimensionless exponents.

For a general homogeneous deformation, η is the symmetric Lagrangian strain tensor. Its diagonal components are e1 = η₁₁, e2 = η₂₂, e3 = η₃₃, and its off-diagonal components are s1 = η₂₃, s2 = η₁₃, s3 = η₁₂. A bond along the unit vector n has the strain n·ηn, which is the same for n and −n, so the twelve neighbours give six values.
-/

open Real

namespace SlopeBalanceAndMeanSquareBond

/-- At x = 0, the repulsion energy with A = Uq/(12p) and the magnitude of the bond energy, U·exp(−qx), have the same derivative with respect to x. -/
theorem repulsion_slope_eq_bond_magnitude_slope_at_zero_expansion (p q U : ℝ) (hp : 0 < p) (hq : 0 < q) (hU : 0 < U) :
    deriv (fun x ↦ 12 * (U * q / (12 * p)) * exp ((-p) * x)) 0 = deriv (fun x ↦ U * exp ((-q) * x)) 0 := by
  have hder1 : HasDerivAt (fun x ↦ 12 * (U * q / (12 * p)) * exp ((-p) * x)) _ 0 :=
    ((hasDerivAt_id' _).const_mul (-p)).exp.const_mul (12 * (U * q / (12 * p)))
  have hder2 : HasDerivAt (fun x ↦ U * exp ((-q) * x)) _ 0 :=
    ((hasDerivAt_id' _).const_mul (-q)).exp.const_mul U
  rw [hder1.deriv, hder2.deriv]
  field_simp
  ring

/-- The mean of the squared bond strain (n·ηn)² over the fcc nearest-neighbour shell is one sixth of the sum of the squared diagonal strains, plus one sixth of the sum of their pairwise products, plus one third of the sum of the squares of η₂₃, η₁₃ and η₁₂. -/
theorem mean_sq_bond_strain_fcc_shell (e1 e2 e3 s1 s2 s3 : ℝ) :
    (((e1 + e2) / 2 + s3) ^ 2 + ((e1 + e2) / 2 - s3) ^ 2 + ((e1 + e3) / 2 + s2) ^ 2 + ((e1 + e3) / 2 - s2) ^ 2 + ((e2 + e3) / 2 + s1) ^ 2 + ((e2 + e3) / 2 - s1) ^ 2) / 6 = (e1 ^ 2 + e2 ^ 2 + e3 ^ 2) / 6 + (e1 * e2 + e1 * e3 + e2 * e3) / 6 + (s1 ^ 2 + s2 ^ 2 + s3 ^ 2) / 3 := by
  ring

end SlopeBalanceAndMeanSquareBond
